import Mathlib

/-!
# Image potential at a metal surface: screening, density tail and turning point

Hartree atomic units are used; vacuum lies at large z. For a Thomas–Fermi metal in z<0 with screening wave number kT, a potential of parallel wave number q varies as exp(γz) inside, γ=√(q²+kT²), and as exp(qz)−g·exp(−qz) outside.

A distant electron, followed adiabatically by the others, feels the potential −cc/z−d/z². The image tail has cc=1/4 and d=z0/4, where z0 is the induced charge's centroid. The electron's channels have decay constant kap, with kap²=kf²+2δ+k² (excitation energy δ≥0, parallel wave vector k, kf=√(2Φ), work function Φ). For channel weights proportional to t(1+st+…), t=kap−kf, the density tail's relative 1/z coefficient is (p−p²−2d)/kf+s, with p=cc/kf. The slope s is s1 for the interacting electrons and s2 for the Kohn–Sham orbitals, which share cc and kf.

With x=z−z0, the parameter nu labels the energy −1/(32·nu²) in the image potential −1/(4x).
-/

open Real

namespace ImagePotentialAtAMetalSurface

/-- For positive q and kT, with γ = √(q² + kT²), the factor g = (γ − q)/(γ + q) satisfies γ(1 − g) = q(1 + g). This is the condition that the inside and outside potentials match in value and slope at z = 0. -/
theorem thomas_fermi_reflection_factor_satisfies_surface_matching (q kT : ℝ) (hq : 0 < q) (hkT : 0 < kT) :
    √(q ^ 2 + kT ^ 2) * (1 - (√(q ^ 2 + kT ^ 2) - q) / (√(q ^ 2 + kT ^ 2) + q)) = q * (1 + (√(q ^ 2 + kT ^ 2) - q) / (√(q ^ 2 + kT ^ 2) + q)) := by
  field_simp
  ring

/-- For positive kap and kf, the derivative of π(kap² − kf²)²/4 with respect to kap is π·kap·(kap² − kf²). For kap ≥ kf, the expression differentiated is the volume in (δ, k) space of the channels with decay constant below kap. -/
theorem derivative_of_channel_volume (kap kf : ℝ) (hkap : 0 < kap) (hkf : 0 < kf) :
    deriv (fun kap ↦ π * (kap ^ 2 - kf ^ 2) ^ 2 / 4) kap = π * kap * (kap ^ 2 - kf ^ 2) := by
  have hder : HasDerivAt (fun kap ↦ π * (kap ^ 2 - kf ^ 2) ^ 2 / 4) _ kap :=
    (((((hasDerivAt_id' _).fun_pow 2).sub_const (kf ^ 2)).fun_pow 2).const_mul π).div_const 4
  rw [hder.deriv]
  ring

/-- For positive z0, kf, cc, s1 and s2, the 1/z coefficient (p − p² − 2d)/kf + s takes the same value for the Kohn–Sham slope s2 with d = (z0 + 2·kf·(s2 − s1))/4 as for the interacting slope s1 with d = z0/4. -/
theorem shifted_image_plane_matches_density_tail_coefficient (z0 kf cc s1 s2 : ℝ) (hz0 : 0 < z0) (hkf : 0 < kf) (hcc : 0 < cc) (hs1 : 0 < s1)
    (hs2 : 0 < s2) :
    (cc / kf - (cc / kf) ^ 2 - 2 * (z0 + 2 * kf * (s2 - s1)) / 4) / kf + s2 = (cc / kf - (cc / kf) ^ 2 - 2 * z0 / 4) / kf + s1 := by
  field_simp
  ring

/-- For nu > 0, the image potential −1/(4x) at x = 8·nu² equals the energy −1/(32·nu²), so this distance is a classical turning point for that energy. -/
theorem image_potential_equals_energy_at_turning_point (nu : ℝ) (hnu : 0 < nu) :
    (-1) / (4 * (8 * nu ^ 2)) = (-1) / (32 * nu ^ 2) := by
  ring

end ImagePotentialAtAMetalSurface
